import Mathlib

/-!
# Algebraic steps for the special direction of cubic symmetry and a model fcc band

Polynomials with full cubic symmetry in Cartesian coordinates x, y, z are built from r2 = x² + y² + z² (the squared radius), S4 = x⁴ + y⁴ + z⁴ and q6 = x²y²z²; also p4 = x²y² + y²z² + z²x². The special direction is a unit vector where S4 and q6 equal their spherical means, 3/5 and 1/105. Its squared direction cosines are the roots of C(t) = 105t³ − 105t² + 21t − 1, and w = t − 1/3.

The model metal is fcc, with cubic lattice constant a, primitive cell volume a³/4 and nearest-neighbour structure constants only. In the reduced wave vector u = ka/2, its Brillouin zone is the octahedron |u₁| + |u₂| + |u₃| ≤ 3π/2 truncated at |uᵢ| = π. In the last theorem x, y, z are the components of u, and gam is one quarter of the sum of Bloch phases over the twelve nearest neighbours.
-/

open Real

namespace AlgebraicStepsForTheSpecialDirection

/-- The fourth power of the radius, r2², equals S4 + 2·p4. -/
theorem radius_fourth_power_in_quartic_invariants (x y z S4 p4 r2 : ℝ) (eS4 : S4 = x ^ 4 + y ^ 4 + z ^ 4)
    (ep4 : p4 = x ^ 2 * y ^ 2 + y ^ 2 * z ^ 2 + z ^ 2 * x ^ 2)
    (er2 : r2 = x ^ 2 + y ^ 2 + z ^ 2) :
    r2 ^ 2 = S4 + 2 * p4 := by
  subst er2 ep4 eS4
  ring

/-- The sum x⁶ + y⁶ + z⁶ is expressed through the invariants of cubic symmetry as 3·q6 + (3/2)·r2·S4 − r2³/2. -/
theorem sum_of_sixth_powers_in_cubic_invariants (x y z S4 q6 r2 : ℝ) (eS4 : S4 = x ^ 4 + y ^ 4 + z ^ 4)
    (eq6 : q6 = x ^ 2 * y ^ 2 * z ^ 2) (er2 : r2 = x ^ 2 + y ^ 2 + z ^ 2) :
    x ^ 6 + y ^ 6 + z ^ 6 = 3 * q6 + 3 * r2 * S4 / 2 - r2 ^ 3 / 2 := by
  subst er2 eq6 eS4
  ring

/-- Substituting t = 1/3 + w turns C(t)/105 into w³ − 2w/15 − 16/945, which has no quadratic term. -/
theorem shift_removes_quadratic_term_of_special_direction_cubic (w : ℝ) :
    (105 * (1 / 3 + w) ^ 3 - 105 * (1 / 3 + w) ^ 2 + 21 * (1 / 3 + w) - 1) / 105 = w ^ 3 - 2 * w / 15 - 16 / 945 := by
  ring

/-- For a > 0, the fcc zone volume (2π)³/(a³/4), scaled to reduced units by (a/2)³, equals (4/3)(3π/2)³ − 6·(2/3)(π/2)³. The latter is the volume formula for an octahedron with centre-to-vertex distance 3π/2, less six corner pyramids of height π/2. -/
theorem fcc_reduced_zone_volume_eq_octahedron_minus_six_caps (a : ℝ) (ha : 0 < a) :
    (2 * π) ^ 3 / (a ^ 3 / 4) * (a / 2) ^ 3 = 4 / 3 * (3 * π / 2) ^ 3 - 6 * (2 / 3) * (π / 2) ^ 3 := by
  field_simp
  ring

/-- The fcc nearest-neighbour function gam = cos x cos y + cos y cos z + cos z cos x equals (cos x + cos y)(cos x + cos z) − cos²x. -/
theorem fcc_phase_sum_as_product_minus_square (x y z gam : ℝ) (egam : gam = cos x * cos y + cos y * cos z + cos z * cos x) :
    (cos x + cos y) * (cos x + cos z) - (cos x) ^ 2 = gam := by
  subst egam
  ring

end AlgebraicStepsForTheSpecialDirection
